# A Parity-Odd Perturbation of a Parity-Invariant Hamiltonian Gives a Non-Degenerate State No Odd-Order Energies

Suppose a perturbation calculation for an atom in a uniform electric field returns a small third-order energy. Without a symmetry argument, nothing in that number says whether it is a real response to the field or an error in the sums. For a non-degenerate state in a finite basis closed under inversion, parity settles the matter: the field term is odd, so every odd-order energy is exactly zero, and the corrections to the state, taken orthogonal to the unperturbed state, alternate in parity.

The derivation compares a perturbation series with its mirror image. Let \(E\) be a complex inner product space, of any dimension and not necessarily complete. The inner product \(\langle x,y\rangle\) is conjugate-linear in \(x\).

In Lean 4 with Mathlib:

```lean
import Mathlib

open Finset Matrix

namespace ParityPerturbation

variable {E : Type*} [NormedAddCommGroup E] [InnerProductSpace ℂ E]
```

## The equations of every order

Write the Hamiltonian as \(H_0+gV\), with coupling \(g\), and expand the energy as \(\sum_n g^n\varepsilon_n\) and the state as \(\sum_n g^n\psi_n\). Collecting powers of \(g\) in the Schrödinger equation gives \(H_0\psi_0=\varepsilon_0\psi_0\) and, for \(n\ge 0\),

\[
H_0\psi_{n+1}+V\psi_n=\sum_{p+q=n+1}\varepsilon_p\psi_q .
\]

The reference state has \(\|\psi_0\|=1\), and intermediate normalisation requires \(\langle\psi_0,\psi_{n+1}\rangle=0\). In `IsRSSeries` the sum runs over `antidiagonal (n + 1)`, the pairs \((p,q)\) with \(p+q=n+1\). The energies are an arbitrary complex sequence constrained only by these equations. The structure describes a formal series that is given; it asserts neither that one exists nor that it converges. Both operators act on all of \(E\), so an unbounded Hamiltonian with a smaller domain is not directly covered.

```lean
/-- A Rayleigh-Schrödinger series for `H₀ + g V`: energies `ε n` and states `ψ n` solving the
equations of every order, with `ψ 0` a unit vector orthogonal to all corrections. -/
structure IsRSSeries (H₀ V : E →ₗ[ℂ] E) (ε : ℕ → ℂ) (ψ : ℕ → E) : Prop where
  unit : ‖ψ 0‖ = 1
  zeroth : H₀ (ψ 0) = ε 0 • ψ 0
  order : ∀ n, H₀ (ψ (n + 1)) + V (ψ n) = ∑ p ∈ antidiagonal (n + 1), ε p.1 • ψ p.2
  normalised : ∀ n, inner ℂ (ψ 0) (ψ (n + 1)) = 0
```

## Parity and non-degeneracy

The parity operator \(U\) is symmetric and satisfies

\[
UH_0=H_0U,\qquad UV=-VU .
\]

The first relation says that the unperturbed system is invariant under inversion, the second that the perturbation changes sign, as a dipole coupling does. \(V\) itself need not be symmetric, and \(U^2=1\) is not yet required.

```lean
/-- The symmetric operator `U` commutes with `H₀` and anticommutes with `V`. -/
structure OddPerturbation (U H₀ V : E →ₗ[ℂ] E) : Prop where
  symmetric : U.IsSymmetric
  commutes : ∀ x, U (H₀ x) = H₀ (U x)
  anticommutes : ∀ x, U (V x) = -V (U x)
```

Non-degeneracy means that \(H_0x=E_0x\) forces \(x=c\,\varphi\) for some number \(c\). Physically, no second state shares the reference level. If one of opposite parity did, an odd \(V\) could mix the two at once and shift the energy linearly in \(g\).

```lean
/-- Every solution of `H₀ x = E₀ x` is a multiple of `φ`. -/
def Nondegenerate (H₀ : E →ₗ[ℂ] E) (E₀ : ℂ) (φ : E) : Prop :=
  ∀ x, H₀ x = E₀ • x → ∃ c : ℂ, x = c • φ
```

Since \(\psi_0\) is a unit vector, \(\langle\psi_0,\psi_0\rangle=\|\psi_0\|^2=1\).

```lean
variable {H₀ V U : E →ₗ[ℂ] E} {ε ε' : ℕ → ℂ} {ψ ψ' : ℕ → E}

/-- The reference state has unit overlap with itself. -/
theorem IsRSSeries.inner_self (h : IsRSSeries H₀ V ε ψ) : inner ℂ (ψ 0) (ψ 0) = (1 : ℂ) := by
  rw [inner_self_eq_norm_sq_to_K, h.unit]
  simp
```

## Each energy from the preceding state

Take the inner product of the order equation with \(\psi_0\). Because \(H_0\) is symmetric,

\[
\langle\psi_0,H_0\psi_{n+1}\rangle=\langle H_0\psi_0,\psi_{n+1}\rangle=\overline{\varepsilon_0}\,\langle\psi_0,\psi_{n+1}\rangle=0 .
\]

On the right, every term with \(q>0\) vanishes by normalisation, leaving \(p=n+1\), \(q=0\). Hence

\[
\varepsilon_{n+1}=\langle\psi_0,V\psi_n\rangle .
\]

In the proof, `congrArg` takes the inner product, `h2` is the displayed line of zeros, and `sum_antidiagonal_succ'` separates the surviving term.

```lean
/-- For symmetric `H₀`, the energy of order `n + 1` is the matrix element of `V` between `ψ 0` and
`ψ n`. -/
theorem energy_formula (hH : H₀.IsSymmetric) (h : IsRSSeries H₀ V ε ψ) (n : ℕ) :
    ε (n + 1) = inner ℂ (ψ 0) (V (ψ n)) := by
  have h1 := congrArg (fun x => inner ℂ (ψ 0) x) (h.order n)
  have h2 : inner ℂ (ψ 0) (H₀ (ψ (n + 1))) = 0 := by
    rw [← hH (ψ 0) (ψ (n + 1)), h.zeroth, inner_smul_left, h.normalised, mul_zero]
  simp only [Finset.Nat.sum_antidiagonal_succ', inner_add_right, inner_sum, inner_smul_right,
    h.normalised, h.inner_self, h2, mul_zero, mul_one, sum_const_zero, add_zero, zero_add] at h1
  exact h1.symm
```

## The reference state fixes the whole series

Let \((\varepsilon'_n,\psi'_n)\) be a second series for the same operators, with \(\psi'_0=\psi_0\). Both zeroth-order equations hold for the same nonzero vector, so \(\varepsilon'_0=\varepsilon_0\).

Now suppose that the series agree through order \(n\). The energy formula gives \(\varepsilon'_{n+1}=\varepsilon_{n+1}\). Separate the term containing the new state:

\[
H_0\psi_{n+1}+V\psi_n=\varepsilon_0\psi_{n+1}+\sum_{p+q=n}\varepsilon_{p+1}\psi_q .
\]

The remaining sum contains only quantities already known to agree. Subtracting this equation from its primed version gives

\[
H_0(\psi'_{n+1}-\psi_{n+1})=\varepsilon_0(\psi'_{n+1}-\psi_{n+1}) .
\]

By non-degeneracy the difference is \(c\,\psi_0\). It is also orthogonal to \(\psi_0\), so \(c=0\) and the states agree.

The proof is a strong induction, since the sum involves all earlier orders. There `he` is the equality of the new energies, `hs` that of the remaining sums, and `hd` the eigenvalue equation for the difference.

```lean
/-- Two Rayleigh-Schrödinger series for the same symmetric `H₀` and the same `V`, with the same
non-degenerate reference state, agree in all energies and all states. -/
theorem series_unique (hH : H₀.IsSymmetric) (h : IsRSSeries H₀ V ε ψ)
    (h' : IsRSSeries H₀ V ε' ψ') (h0 : ψ' 0 = ψ 0) (nd : Nondegenerate H₀ (ε 0) (ψ 0)) (n : ℕ) :
    ε' n = ε n ∧ ψ' n = ψ n := by
  induction n using Nat.strong_induction_on with
  | _ n ih =>
    rcases n with _ | n
    · have hne : ψ 0 ≠ 0 := by
        intro hz
        have hu := h.unit
        simp [hz] at hu
      have a := h'.zeroth
      rw [h0, h.zeroth] at a
      exact ⟨(smul_left_injective ℂ hne a).symm, h0⟩
    · have hn := (ih n (by omega)).2
      have he : ε' (n + 1) = ε (n + 1) := by
        rw [energy_formula hH h', energy_formula hH h, h0, hn]
      refine ⟨he, ?_⟩
      -- all terms of the order equation except the new state already agree
      have hs : ∑ p ∈ antidiagonal n, ε' (p.1 + 1) • ψ' p.2
          = ∑ p ∈ antidiagonal n, ε (p.1 + 1) • ψ p.2 := by
        refine sum_congr rfl fun p hp => ?_
        have hp' : p.1 + p.2 = n := mem_antidiagonal.mp hp
        have hk : ε' (p.1 + 1) = ε (p.1 + 1) := by
          rcases Nat.lt_or_ge p.1 n with hlt | hge
          · exact (ih (p.1 + 1) (by omega)).1
          · have hpn : p.1 = n := by omega
            rw [hpn, he]
        rw [hk, (ih p.2 (by omega)).2]
      have a := h.order n
      have a' := h'.order n
      simp only [Finset.Nat.sum_antidiagonal_succ] at a a'
      rw [hs, hn, (ih 0 (by omega)).1] at a'
      have hd : H₀ (ψ' (n + 1) - ψ (n + 1)) = ε 0 • (ψ' (n + 1) - ψ (n + 1)) := by
        rw [map_sub]
        linear_combination (norm := module) a' - a
      -- the difference is a multiple of the reference state and orthogonal to it
      obtain ⟨c, hc⟩ := nd _ hd
      have i' : inner ℂ (ψ 0) (ψ' (n + 1)) = 0 := by
        rw [← h0]
        exact h'.normalised n
      have hi := congrArg (fun x => inner ℂ (ψ 0) x) hc
      simp only [inner_sub_right, i', h.normalised, inner_smul_right, h.inner_self, mul_one,
        sub_zero] at hi
      rw [← hi, zero_smul] at hc
      exact sub_eq_zero.mp hc
```

## The mirror image is again a series

Assume \(U\psi_0=\psi_0\) and define

\[
\tilde\psi_n=(-1)^nU\psi_n,\qquad \tilde\varepsilon_n=(-1)^n\varepsilon_n .
\]

Applying \(U\) to the order equation and moving it past \(H_0\) and \(V\) gives

\[
H_0U\psi_{n+1}-VU\psi_n=\sum_{p+q=n+1}\varepsilon_pU\psi_q .
\]

Multiply by \((-1)^{n+1}\). On the left, the minus sign turns the factor of the second term into \((-1)^n\). On the right, \((-1)^{n+1}=(-1)^p(-1)^q\). The result is

\[
H_0\tilde\psi_{n+1}+V\tilde\psi_n=\sum_{p+q=n+1}\tilde\varepsilon_p\tilde\psi_q .
\]

The zeroth-order equation and the unit norm carry over because \(\tilde\psi_0=\psi_0\). Normalisation uses the symmetry of \(U\): \(\langle\psi_0,U\psi_{n+1}\rangle=\langle U\psi_0,\psi_{n+1}\rangle=0\). The proof fills the four fields of `IsRSSeries` in turn, with `hs` distributing the sign over the sum.

```lean
/-- If `U` is symmetric, commutes with `H₀`, anticommutes with `V` and fixes `ψ 0`, the states
`(-1)^n U ψ n` with energies `(-1)^n ε n` again form a Rayleigh-Schrödinger series for the same `H₀`
and `V`. -/
theorem reflected_series (hU : OddPerturbation U H₀ V) (h : IsRSSeries H₀ V ε ψ)
    (fix : U (ψ 0) = ψ 0) :
    IsRSSeries H₀ V (fun n => (-1) ^ n * ε n) (fun n => (-1 : ℂ) ^ n • U (ψ n)) where
  unit := by simp [fix, h.unit]
  zeroth := by simp [fix, h.zeroth]
  order n := by
    have a := congrArg U (h.order n)
    simp only [map_add, map_sum, map_smul, hU.commutes, hU.anticommutes] at a
    have hs : ∑ p ∈ antidiagonal (n + 1), ((-1) ^ p.1 * ε p.1) • (-1 : ℂ) ^ p.2 • U (ψ p.2)
        = (-1 : ℂ) ^ (n + 1) • ∑ p ∈ antidiagonal (n + 1), ε p.1 • U (ψ p.2) := by
      rw [smul_sum]
      refine sum_congr rfl fun p hp => ?_
      rw [← mem_antidiagonal.mp hp, pow_add]
      module
    simp only [map_smul]
    rw [hs, ← a, pow_succ]
    module
  normalised n := by
    simp only [pow_zero, one_smul, fix, inner_smul_right]
    rw [← hU.symmetric (ψ 0) (ψ (n + 1)), fix, h.normalised, mul_zero]
```

## Alternating states and vanishing energies

The original and reflected series share \(\psi_0\), so by uniqueness they coincide:

\[
(-1)^nU\psi_n=\psi_n,\qquad (-1)^n\varepsilon_n=\varepsilon_n .
\]

Multiplying the first equation by \((-1)^n\) gives \(U\psi_n=(-1)^n\psi_n\). For odd \(n\) the second reads \(-\varepsilon_n=\varepsilon_n\), so \(\varepsilon_n=0\). In `parity_of_orders`, `key` holds the comparison of the two series, and the hypothesis `fix` is \(U\psi_0=\psi_0\).

```lean
/-- Let `H₀` be symmetric and let `OddPerturbation U H₀ V` hold. For a non-degenerate reference
state fixed by `U`, the state of order `n` has parity `(-1)^n` and every energy of odd order
vanishes. -/
theorem parity_of_orders (hH : H₀.IsSymmetric) (hU : OddPerturbation U H₀ V)
    (h : IsRSSeries H₀ V ε ψ) (nd : Nondegenerate H₀ (ε 0) (ψ 0)) (fix : U (ψ 0) = ψ 0) :
    (∀ n, U (ψ n) = (-1 : ℂ) ^ n • ψ n) ∧ ∀ n, Odd n → ε n = 0 := by
  have key := series_unique hH h (reflected_series hU h fix) (by simp [fix]) nd
  constructor
  · intro n
    have h2 : (-1 : ℂ) ^ n • U (ψ n) = ψ n := (key n).2
    have hs : (-1 : ℂ) ^ n * (-1) ^ n = 1 := by
      rw [← mul_pow]
      norm_num
    calc U (ψ n) = ((-1 : ℂ) ^ n * (-1) ^ n) • U (ψ n) := by rw [hs, one_smul]
      _ = (-1 : ℂ) ^ n • ψ n := by rw [mul_smul, h2]
  · intro n hn
    have h1 : (-1) ^ n * ε n = ε n := (key n).1
    rw [hn.neg_one_pow] at h1
    linear_combination (-1 / 2) * h1
```

## Reference states of either parity

If \(U^2=1\), the reference state need not be assumed even. From \(H_0U\psi_0=UH_0\psi_0=\varepsilon_0U\psi_0\) and non-degeneracy, \(U\psi_0=s\psi_0\). Applying \(U\) again gives \(s^2=1\), so \(s=\pm1\).

For \(s=1\) the previous result applies. For \(s=-1\) it applies to \(-U\), which fixes \(\psi_0\) and satisfies the same relations with \(H_0\) and \(V\). In both cases

\[
U\psi_n=s(-1)^n\psi_n,\qquad \varepsilon_n=0\quad\text{for odd }n .
\]

The proof first finds the factor as `c`, and `rcases` then splits it into the two signs.

```lean
/-- Let `H₀` be symmetric and let `OddPerturbation U H₀ V` hold. If `U` is an involution, a
non-degenerate reference state has a parity `s = ±1`, the state of order `n` has parity `s (-1)^n`,
and every energy of odd order vanishes. -/
theorem parity_of_orders_involution (hH : H₀.IsSymmetric) (hU : OddPerturbation U H₀ V)
    (inv : ∀ x, U (U x) = x) (h : IsRSSeries H₀ V ε ψ) (nd : Nondegenerate H₀ (ε 0) (ψ 0)) :
    (∃ s : ℂ, (s = 1 ∨ s = -1) ∧ ∀ n, U (ψ n) = (s * (-1) ^ n) • ψ n) ∧
      ∀ n, Odd n → ε n = 0 := by
  obtain ⟨c, hc⟩ := nd (U (ψ 0)) (by rw [← hU.commutes, h.zeroth, map_smul])
  have hcc : c * c = 1 := by
    have a := congrArg (fun x => inner ℂ (ψ 0) x) (inv (ψ 0))
    simpa only [hc, map_smul, inner_smul_right, h.inner_self, mul_one] using a
  rcases mul_self_eq_one_iff.mp hcc with rfl | rfl
  · obtain ⟨h1, h2⟩ := parity_of_orders hH hU h nd (by rw [hc, one_smul])
    exact ⟨⟨1, Or.inl rfl, fun n => by rw [h1, one_mul]⟩, h2⟩
  · -- an odd reference state is fixed by `-U`
    have hU' : OddPerturbation (-U) H₀ V :=
      ⟨fun x y => by simp [hU.symmetric x y], fun x => by simp [hU.commutes],
        fun x => by simp [hU.anticommutes]⟩
    obtain ⟨h1, h2⟩ := parity_of_orders hH hU' h nd (by simp [hc])
    refine ⟨⟨-1, Or.inr rfl, fun n => ?_⟩, h2⟩
    have h3 := h1 n
    rw [LinearMap.neg_apply] at h3
    rw [neg_one_mul, neg_smul, ← h3, neg_neg]
```

## Reversing the coupling

Keep the first \(N\) terms of the energy series, orders \(0\) to \(N-1\). Even powers of \(g\) do not change under \(g\to-g\), and odd powers have zero coefficients, so

\[
\sum_{n=0}^{N-1}\varepsilon_n(-g)^n=\sum_{n=0}^{N-1}\varepsilon_ng^n .
\]

In the finite-basis model of the atom, the truncated energy is therefore the same for a field and its reverse. The identity holds for every complex \(g\) and every \(N\), and the proof compares the sums term by term.

```lean
/-- Let `H₀` be symmetric and let `OddPerturbation U H₀ V` hold for an involution `U`. For a
non-degenerate reference state, the perturbation energy truncated at any order is unchanged when the
coupling `g` is reversed. -/
theorem energy_even_in_coupling (hH : H₀.IsSymmetric) (hU : OddPerturbation U H₀ V)
    (inv : ∀ x, U (U x) = x) (h : IsRSSeries H₀ V ε ψ) (nd : Nondegenerate H₀ (ε 0) (ψ 0))
    (g : ℂ) (N : ℕ) :
    ∑ n ∈ range N, ε n * (-g) ^ n = ∑ n ∈ range N, ε n * g ^ n := by
  refine sum_congr rfl fun n _ => ?_
  rcases Nat.even_or_odd n with hn | hn
  · rw [hn.neg_pow]
  · rw [(parity_of_orders_involution hH hU inv h nd).2 n hn, zero_mul, zero_mul]
```

## Three levels that meet every hypothesis

A small example shows that the assumptions are compatible with a perturbation that changes the state. On \(\mathbb C^3\), a matrix acts on column vectors in the usual way.

```lean
/-- The operator on three-level states given by a matrix. -/
def act (A : Matrix (Fin 3) (Fin 3) ℂ) :
    EuclideanSpace ℂ (Fin 3) →ₗ[ℂ] EuclideanSpace ℂ (Fin 3) where
  toFun x := WithLp.toLp 2 (A *ᵥ x.ofLp)
  map_add' x y := by ext i; simp [Matrix.mulVec_add]
  map_smul' c x := by ext i; simp [Matrix.mulVec_smul]
```

Take

\[
H_0=\operatorname{diag}(0,1,-1),\qquad
V=\begin{pmatrix}0&1&1\\1&0&0\\1&0&0\end{pmatrix},\qquad
U=\operatorname{diag}(1,-1,-1),
\]

with \(\psi_0=(1,0,0)\), \(\psi_1=(0,-1,1)\) and no later corrections.

```lean
/-- The states of a three-level series that ends after first order. -/
def levelState : ℕ → EuclideanSpace ℂ (Fin 3)
  | 0 => !₂[1, 0, 0]
  | 1 => !₂[0, -1, 1]
  | _ + 2 => 0
```

At first order \(H_0\psi_1=(0,-1,-1)\) cancels \(V\psi_0=(0,1,1)\). At second order \(V\psi_1=0\), because the two outer levels contribute with opposite signs. All equations therefore hold with \(\varepsilon_n=0\) for every \(n\), including the even orders, which parity alone does not force to vanish. The state does change: \(\psi_0+g\psi_1=(1,-g,g)\), which after normalisation is \((1,-g,g)/\sqrt{1+2|g|^2}\).

The level \(0\) is non-degenerate, since \(H_0x=0\) forces the second and third components of \(x\) to vanish. In the theorem `H`, `W` and `P` stand for \(H_0\), \(V\) and \(U\), and most conditions are checked component by component with `fin_cases` and `simp`.

```lean
/-- Levels `0, 1, -1`, with the first coupled equally to the other two, meet all hypotheses for
the parity `diag(1, -1, -1)`; the series is `levelState` with all energies zero. -/
theorem parity_witness :
    let H := act !![0, 0, 0; 0, 1, 0; 0, 0, -1]
    let W := act !![0, 1, 1; 1, 0, 0; 1, 0, 0]
    let P := act !![1, 0, 0; 0, -1, 0; 0, 0, -1]
    H.IsSymmetric ∧ OddPerturbation P H W ∧ (∀ x, P (P x) = x) ∧
      IsRSSeries H W (fun _ => 0) levelState ∧ Nondegenerate H 0 (levelState 0) ∧
      P (levelState 0) = levelState 0 := by
  intro H W P
  refine ⟨?_, ⟨?_, ?_, ?_⟩, ?_, ⟨?_, ?_, ?_, ?_⟩, ?_, ?_⟩
  · intro x y
    simp [H, act, PiLp.inner_apply, dotProduct, Fin.sum_univ_succ]
  · intro x y
    simp [P, act, PiLp.inner_apply, dotProduct, Fin.sum_univ_succ]
  · intro x
    ext i
    fin_cases i <;> simp [P, H, act, dotProduct, Fin.sum_univ_succ]
  · intro x
    ext i
    fin_cases i <;> simp [P, W, act, dotProduct, Fin.sum_univ_succ] <;> ring
  · intro x
    ext i
    fin_cases i <;> simp [P, act, dotProduct, Fin.sum_univ_succ]
  · simp [levelState, EuclideanSpace.norm_eq, Fin.sum_univ_succ]
  · ext i
    fin_cases i <;> simp [H, act, levelState, dotProduct, Fin.sum_univ_succ]
  · intro n
    rcases n with _ | _ | n <;> ext i <;> fin_cases i <;>
      simp [H, W, act, levelState, dotProduct, Fin.sum_univ_succ]
  · intro n
    rcases n with _ | n <;> simp [levelState, PiLp.inner_apply, Fin.sum_univ_succ]
  · intro x hx
    have h1 := congrArg (fun y => y.ofLp 1) hx
    have h2 := congrArg (fun y => y.ofLp 2) hx
    simp [H, act, dotProduct, Fin.sum_univ_succ] at h1 h2
    refine ⟨x.ofLp 0, ?_⟩
    ext i
    fin_cases i <;> simp [levelState, h1, h2]
  · ext i
    fin_cases i <;> simp [P, act, levelState, Matrix.mulVec, dotProduct, Fin.sum_univ_succ]

end ParityPerturbation
```

```lean
#print axioms ParityPerturbation.parity_of_orders_involution
-- 'ParityPerturbation.parity_of_orders_involution' depends on axioms: [propext, Classical.choice, Quot.sound]
#print axioms ParityPerturbation.energy_even_in_coupling
-- 'ParityPerturbation.energy_even_in_coupling' depends on axioms: [propext, Classical.choice, Quot.sound]
```
